import Mathlib

/-!
# Chromatic defocus of a one-glass projection lens

A thin lens made of one glass, in a medium of index 1, images a mask onto a wafer. Rays are paraxial, and mask, lens and wafer are fixed, with the wafer in focus at the centre wavelength. The glass index falls linearly with wavelength.

At the centre wavelength, fs is the focal length, vs the distance from lens to wafer, and ms the magnification without its sign (image height divided by object height). es is the relative change of the lens power from its value at the centre wavelength. Ds is the one-sided focus budget, the largest accepted size of the defocus.

With q = (1 + ms)·|es|, a wavelength longer than the centre one is defocused by vs·q/(1 − q) for q < 1. The first-order wavelength limit is the excursion at which q = Ds/vs.
-/

open Real

namespace ChromaticDefocusOfAOneGlass

/-- For a fixed mask, the derivative of the image distance with respect to the relative change of lens power, taken at the centre wavelength, is −fs·(1 + ms)². -/
theorem deriv_image_distance_wrt_relative_power_change (fs ms : ℝ) (hfs : 0 < fs) (hms : 0 < ms) (hne : (1 + 0) / fs - ms / (fs * (1 + ms)) ≠ 0) :
    deriv (fun es ↦ 1 / ((1 + es) / fs - ms / (fs * (1 + ms)))) 0 = (-fs) * (1 + ms) ^ 2 := by
  have hder : HasDerivAt (fun es ↦ 1 / ((1 + es) / fs - ms / (fs * (1 + ms)))) _ 0 :=
    (hasDerivAt_const _ 1).fun_div ((((hasDerivAt_id' _).const_add 1).div_const fs).sub_const (ms / (fs * (1 + ms)))) (by positivity)
  rw [hder.deriv]
  field_simp
  ring

/-- The lens-to-wafer distance fs·(1 + ms) and the mask-to-lens distance fs·(1 + ms)/ms add up to fs·(1 + ms)²/ms. -/
theorem mask_to_wafer_distance_eq (fs ms : ℝ) (hfs : 0 < fs) (hms : 0 < ms) :
    fs * (1 + ms) + fs * (1 + ms) / ms = fs * (1 + ms) ^ 2 / ms := by
  field_simp
  ring

/-- At the first-order wavelength limit, the long-wavelength defocus minus the focus budget equals Ds²/(vs − Ds). -/
theorem defocus_sub_budget_at_first_order_limit (Ds vs : ℝ) (hDs : 0 < Ds) (hvs : 0 < vs) (hne : 1 - Ds / vs ≠ 0) (hne1 : vs - Ds ≠ 0) :
    vs * (Ds / vs) / (1 - Ds / vs) - Ds = Ds ^ 2 / (vs - Ds) := by
  field_simp
  ring

end ChromaticDefocusOfAOneGlass
